import Mathlib

/-!
# Path error of a Hessian predictor–corrector step: two identities

A reaction path follows steepest descent on a potential energy surface in mass-scaled coordinates. The Hessian norm is at most Lam, the gradient norm is at least gam, and an approximate surface has gradient error at most eps < gam. Grönwall's inequality bounds the separation of approximate and true paths, at arc length ss from a common start, by gron = (2·eps/Lam)(exp(Lam·ss/gam) − 1).

The corrector's surface blends second-order Taylor expansions about two centres with inverse-square distance weights. At fraction t along the chord between the centres, the weights are w₀ = (1 − t)²/(t² + (1 − t)²) and w₁ = 1 − w₀. To leading order, the gradient error perpendicular to the chord is proportional to the profile φ₂ = w₀t² + w₁(1 − t)². The variable v = 2t − 1 is the centred chord coordinate.
-/

open Real

namespace PathErrorOfAHessianPredictor

/-- For positive ss, Lam, gam and eps, the derivative of the bound gron with respect to the arc length ss equals 2·eps/gam + (Lam/gam)·gron. -/
theorem path_separation_bound_satisfies_growth_equation (ss Lam gam eps gron : ℝ) (hss : 0 < ss) (hLam : 0 < Lam) (hgam : 0 < gam)
    (heps : 0 < eps) (egron : gron = 2 * eps / Lam * (exp (Lam * ss / gam) - 1)) :
    deriv (fun ss ↦ 2 * eps / Lam * (exp (Lam * ss / gam) - 1)) ss = 2 * eps / gam + Lam / gam * gron := by
  subst egron
  have hder : HasDerivAt (fun ss ↦ 2 * eps / Lam * (exp (Lam * ss / gam) - 1)) _ ss :=
    ((((hasDerivAt_id' _).const_mul Lam).div_const gam).exp.sub_const 1).const_mul (2 * eps / Lam)
  rw [hder.deriv]
  field_simp
  ring

/-- With t = (1 + v)/2, the gradient error profile φ₂ = 2t²(1 − t)²/(t² + (1 − t)²) equals (v² − 3 + 4/(1 + v²))/4. -/
theorem gradient_error_profile_in_centred_coordinate (v : ℝ) (hne : ((1 + v) / 2) ^ 2 + (1 - (1 + v) / 2) ^ 2 ≠ 0) (hne1 : 1 + v ^ 2 ≠ 0) :
    2 * ((1 + v) / 2) ^ 2 * (1 - (1 + v) / 2) ^ 2 / (((1 + v) / 2) ^ 2 + (1 - (1 + v) / 2) ^ 2) = (v ^ 2 - 3 + 4 / (1 + v ^ 2)) / 4 := by
  grind

end PathErrorOfAHessianPredictor
